import Mathlib

/-!
# Franck–Condon bands of displaced harmonic oscillators: algebraic steps

A diatomic molecule absorbs from its vibrational ground state into level n of an upper electronic state. Both potentials are parabolas with angular frequency w and reduced mass m; x is the bond length minus its lower-state equilibrium value, dd the equilibrium bond lengthening, and hb is ħ. The electronic transition dipole is constant, molecular axes are fixed and randomly oriented, and absorption is first order.

With ℓ = √(hb/(m·w)), z = (x−dd)/ℓ and dl = dd/ℓ; t is the variable of the Hermite generating function exp(2zt−t²). Ef is the light's electric field amplitude, En the photon energy of band n, M2 its squared transition dipole (Franck–Condon factor included), e0 the vacuum permittivity, and cl the speed of light. bb is the 0–0 transition energy divided by hb·w, and k = n−1.
-/

open Real

namespace FranckCondonBandsOfDisplacedHarmonic

/-- The exponent of the Hermite generating function times the Gaussians of the two wells, collected in powers of z, is −z² + (2t − dl)z − t² − dl²/2. -/
theorem overlap_exponent_expanded (z t dl : ℝ) :
    2 * z * t - t ^ 2 - z ^ 2 / 2 - (z + dl) ^ 2 / 2 = (-z ^ 2) + (2 * t - dl) * z - t ^ 2 - dl ^ 2 / 2 := by
  ring

/-- Completing the square in z writes the exponent of the overlap integrand as −(z − t + dl/2)² plus the remainder (t − dl/2)² − t² − dl²/2. -/
theorem overlap_exponent_complete_square (z t dl : ℝ) :
    (-z ^ 2) + (2 * t - dl) * z - t ^ 2 - dl ^ 2 / 2 = (-(z - t + dl / 2) ^ 2) + (t - dl / 2) ^ 2 - t ^ 2 - dl ^ 2 / 2 := by
  ring

/-- In the remainder left by completing the square, the terms in t² cancel, leaving −dl·t − dl²/4. -/
theorem overlap_exponent_remainder_linear_in_t (t dl : ℝ) :
    (t - dl / 2) ^ 2 - t ^ 2 - dl ^ 2 / 2 = (-dl) * t - dl ^ 2 / 4 := by
  ring

/-- The upper parabola minus the lower one, each measured from its own minimum energy, is the constant m·w²·dd²/2 minus the linear term m·w²·dd·x. -/
theorem displaced_parabolas_difference_linear_in_x (x m w dd : ℝ) (hm : 0 < m) (hw : 0 < w) (hdd : 0 < dd) :
    m * w ^ 2 * (x - dd) ^ 2 / 2 - m * w ^ 2 * x ^ 2 / 2 = m * w ^ 2 * dd ^ 2 / 2 - m * w ^ 2 * dd * x := by
  ring

/-- The squared slope (m·w²·dd)² of the upper potential at x = 0, times the zero-point variance ℓ²/2 of the bond length, equals the Huang–Rhys factor m·w·dd²/(2·hb) times the squared vibrational quantum (hb·w)². -/
theorem slope_sq_mul_zero_point_variance_eq_huang_rhys_mul_quantum_sq (m w hb dd : ℝ) (hm : 0 < m) (hw : 0 < w) (hhb : 0 < hb) (hdd : 0 < dd) :
    (m * w ^ 2 * dd) ^ 2 * (hb / (m * w)) / 2 = m * w * dd ^ 2 / (2 * hb) * (hb * w) ^ 2 := by
  field_simp

/-- The orientation-averaged golden-rule rate integrated over photon energy, (2π/hb)·Ef²·M2/12, divided by the photon flux e0·cl·Ef²/(2·En), equals the band area π·M2·En/(3·e0·hb·cl), in which the field amplitude has cancelled. -/
theorem band_area_from_rate_over_photon_flux (hb Ef M2 En e0 cl : ℝ) (hhb : 0 < hb) (hEf : 0 < Ef) (hM2 : 0 < M2) (hEn : 0 < En)
    (he0 : 0 < e0) (hcl : 0 < cl) :
    2 * π / hb * (Ef ^ 2 * M2 / 12) / (e0 * cl * Ef ^ 2 / (2 * En)) = π * M2 * En / (3 * e0 * hb * cl) := by
  field_simp
  ring

/-- For positive bb and k, the photon-energy ratio 1 + 1/(bb + k) of bands k + 1 and k, minus (k + 1)/k, equals the negative quantity −bb/(k·(bb + k)). -/
theorem neighbouring_band_energy_ratio_minus_bound (bb k : ℝ) (hbb : 0 < bb) (hk : 0 < k) :
    1 + 1 / (bb + k) - (k + 1) / k = (-bb) / (k * (bb + k)) := by
  field_simp
  ring

end FranckCondonBandsOfDisplacedHarmonic
